import Mathlib

/-!
# Two identities for the Keldysh–Faisal–Reiss rate in a circularly polarised field

An electron bound by a zero-range potential is detached by a classical, uniform, monochromatic, circularly polarised field. In the Keldysh–Faisal–Reiss approximation (velocity gauge, atomic units) the outgoing electron feels only the field.

Here kp is κ, with binding energy Iₚ = κ²/2; p is the magnitude of the drift momentum; Av is the vector potential's magnitude A₀; wv is the angular frequency ω. The field strength is F = A₀ω, the ponderomotive energy Uₚ = A₀²/2 and the Keldysh parameter γ = κ/A₀.

The n-photon rate contains the factor (nω − Uₚ)²|ψ̃₀(p)|². Taken as given are energy conservation, nω − Uₚ = (p² + κ²)/2, and the momentum-space bound state ψ̃₀(p) = √κ/(π(p² + κ²)). For small γ and F ≪ κ³, the rate at the spectral peak contains a factor exp(−G), with G ≈ 4Uₚγ³/(3ω).
-/

open Real

namespace TwoIdentitiesForTheKeldyshFaisal

/-- For positive p and κ, the square of (p² + κ²)/2 times the square of the zero-range bound state √κ/(π(p² + κ²)) equals κ/(4π²), whatever the momentum p. -/
theorem zero_range_rate_factor_independent_of_momentum (p kp : ℝ) (hp : 0 < p) (hkp : 0 < kp) :
    ((p ^ 2 + kp ^ 2) / 2) ^ 2 * (√kp / (π * (p ^ 2 + kp ^ 2))) ^ 2 = kp / (4 * π ^ 2) := by
  field_simp
  rw [Real.sq_sqrt (by positivity)]
  ring

/-- For positive A₀, ω and κ, the combination 4Uₚγ³/ω equals 2κ³/F, where Uₚ = A₀²/2, γ = κ/A₀ and F = A₀ω. -/
theorem exponent_scale_in_terms_of_field_strength (Av wv kp : ℝ) (hAv : 0 < Av) (hwv : 0 < wv) (hkp : 0 < kp) :
    4 * (Av ^ 2 / 2) * (kp / Av) ^ 3 / wv = 2 * kp ^ 3 / (Av * wv) := by
  field_simp
  ring

end TwoIdentitiesForTheKeldyshFaisal
